import Mathlib

/-!
# Path length and altitude along a slanted solar ray

Sunlight reaches a point P in the atmosphere of a spherical planet along a straight ray. The absorber is atomic oxygen, spherically symmetric about the planet's centre, and its density falls exponentially with altitude with a constant scale height H. The Sun stands above the horizon at P. All lengths are divided by H: x is the distance of P from the planet's centre, t is the path length along the ray from P towards the Sun, and u is the altitude gained above P along that path. The symbol m is the cosine of the solar zenith angle, measured at P from the outward vertical.
-/

open Real

namespace PathLengthAndAltitudeAlongA

/-- After a path length t along the ray, the squared vertical coordinate (x + t m)² and the squared horizontal coordinate t² (1 − m²) add up to x² + 2 x m t + t², the squared distance from the planet's centre. -/
theorem sq_distance_from_centre_along_ray (x m t : ℝ) (hx : 0 < x) (hm : 0 < m) (ht : 0 < t) :
    (x + t * m) ^ 2 + t ^ 2 * (1 - m ^ 2) = x ^ 2 + 2 * x * m * t + t ^ 2 := by
  ring

/-- The path length along the ray, written as √(x² m² + 2 x u + u²) − x m, has the derivative (x + u) / √(x² m² + 2 x u + u²) with respect to the altitude gained u. -/
theorem deriv_path_length_wrt_altitude (x u m : ℝ) (hx : 0 < x) (hu : 0 < u) (hm : 0 < m) :
    deriv (fun u ↦ √(x ^ 2 * m ^ 2 + 2 * x * u + u ^ 2) - x * m) u = (x + u) / √(x ^ 2 * m ^ 2 + 2 * x * u + u ^ 2) := by
  have hder : HasDerivAt (fun u ↦ √(x ^ 2 * m ^ 2 + 2 * x * u + u ^ 2) - x * m) _ u :=
    (((((hasDerivAt_id' _).const_mul (2 * x)).const_add (x ^ 2 * m ^ 2)).fun_add ((hasDerivAt_id' _).fun_pow 2)).sqrt (by positivity)).sub_const (x * m)
  rw [hder.deriv]
  ring

end PathLengthAndAltitudeAlongA
